import Mathlib

/-!
# Asakura–Oosawa depletion attraction and its depth at contact

Hard colloids of diameter σ are mixed with ideal polymer spheres of diameter s, which pass through one another but cannot overlap a colloid. The polymer reservoir has number density nₚ and packing fraction et = π·nₚ·s³/6, so nₚ = 6·et/(π·s³). Each colloid excludes polymer centres from a sphere of diameter rr = σ + s. For two colloids at centre distance r, with σ ≤ r < rr, the exclusion spheres share the volume π·(rr − r)²·(2·rr + r)/12, and the depletion attraction −V(r)/(kT) is nₚ times this volume, where V is the pair potential and kT the thermal energy. These facts are taken as premises; the theorems are algebraic steps from them. In the second theorem lengths are in units of σ, so s is also the polymer-to-colloid size ratio, rr = 1 + s, and contact is at r = 1.
-/

open Real

namespace AsakuraOosawaDepletionAttractionAndIts

/-- The polymer density 6·et/(π·s³) times the shared exclusion volume π·(rr − r)²·(2·rr + r)/12 equals et·(rr − r)²·(2·rr + r)/(2·s³). -/
theorem depletion_attraction_in_terms_of_packing_fraction (r rr s et : ℝ) (hr : 0 < r) (hrr : 0 < rr) (hs : 0 < s) (het : 0 < et) :
    6 * et / (π * s ^ 3) * π * (rr - r) ^ 2 * (2 * rr + r) / 12 = et * (rr - r) ^ 2 * (2 * rr + r) / (2 * s ^ 3) := by
  field_simp
  ring

/-- At contact, r = 1 with rr = 1 + s in units of the colloid diameter, the expression for the depletion attraction in units of kT reduces to et·(1 + 3/(2·s)). -/
theorem depletion_well_depth_at_contact (s et : ℝ) (hs : 0 < s) (het : 0 < et) :
    et * (1 + s - 1) ^ 2 * (2 * (1 + s) + 1) / (2 * s ^ 3) = et * (1 + 3 / (2 * s)) := by
  field_simp
  ring

end AsakuraOosawaDepletionAttractionAndIts
